import Mathlib

/-!
# Lifetime extrapolation for mixed hot-carrier damage in transistors

Parallel hot-carrier mechanisms damage a transistor, each at a rate proportional to a power of the current. For three mechanisms, y is the logarithm of the current, q1, q2, q3 are the rate coefficients, a1, a2, a3 the exponents and Rt is the total rate; st is the mean exponent weighted by each mechanism's share of Rt.

For two mechanisms, linear and quadratic in the current, k is the quadratic coefficient divided by the linear one. The stress current is x, the use current u, and wx and wv are the quadratic mechanism's shares of the total rate at x and u. Lifetime is taken as inversely proportional to the rate. The overestimation factor is the lifetime at u extrapolated along the log-log tangent at x, divided by the actual lifetime at u. In the last theorem, r is u/x and g is the quadratic share at stress.
-/

open Real

namespace LifetimeExtrapolationForMixedHotCarrier

/-- For three parallel mechanisms, the derivative of the logarithm of the total damage rate with respect to the logarithm of the current is the mean of the exponents, weighted by each mechanism's share of the rate. -/
theorem log_rate_slope_eq_weighted_mean_exponent (a1 a2 a3 y q1 q2 q3 Rt st : ℝ) (hq1 : 0 < q1) (hq2 : 0 < q2) (hq3 : 0 < q3)
    (eRt : Rt = q1 * exp (a1 * y) + q2 * exp (a2 * y) + q3 * exp (a3 * y))
    (est : st = (q1 * a1 * exp (a1 * y) + q2 * a2 * exp (a2 * y) + q3 * a3 * exp (a3 * y)) / Rt) :
    deriv (fun y ↦ log (q1 * exp (a1 * y) + q2 * exp (a2 * y) + q3 * exp (a3 * y))) y = st := by
  subst est eRt
  have hder : HasDerivAt (fun y ↦ log (q1 * exp (a1 * y) + q2 * exp (a2 * y) + q3 * exp (a3 * y))) _ y :=
    (((((hasDerivAt_id' _).const_mul a1).exp.const_mul q1).fun_add (((hasDerivAt_id' _).const_mul a2).exp.const_mul q2)).fun_add (((hasDerivAt_id' _).const_mul a3).exp.const_mul q3)).log (by positivity)
  rw [hder.deriv]
  ring

/-- For a linear and a quadratic mechanism, the rate-weighted mean exponent at the stress current is one plus the quadratic mechanism's share of the rate. -/
theorem linear_quadratic_mean_exponent_eq_one_add_quadratic_share (x k wx : ℝ) (hx : 0 < x) (hk : 0 < k) (ewx : wx = k * x / (1 + k * x)) :
    (x + 2 * k * x ^ 2) / (x + k * x ^ 2) = 1 + wx := by
  subst ewx
  field_simp
  ring

/-- The derivative of the logarithm of the overestimation factor with respect to the logarithm of the use current is the quadratic share at the use current minus that at the stress current. -/
theorem overestimation_log_derivative_use_current (x u k wv wx : ℝ) (hx : 0 < x) (hu : 0 < u) (hk : 0 < k) (ewv : wv = k * u / (1 + k * u))
    (ewx : wx = k * x / (1 + k * x)) :
    u * deriv (fun u ↦ log (u + k * u ^ 2) - log (x + k * x ^ 2) + (1 + k * x / (1 + k * x)) * log (x / u)) u = wv - wx := by
  subst ewx ewv
  have hder : HasDerivAt (fun u ↦ log (u + k * u ^ 2) - log (x + k * x ^ 2) + (1 + k * x / (1 + k * x)) * log (x / u)) _ u :=
    ((((hasDerivAt_id' _).fun_add (((hasDerivAt_id' _).fun_pow 2).const_mul k)).log (by positivity)).sub_const (log (x + k * x ^ 2))).fun_add ((((hasDerivAt_const _ x).fun_div (hasDerivAt_id' _) (by positivity)).log (by positivity)).const_mul (1 + k * x / (1 + k * x)))
  rw [hder.deriv]
  field_simp
  ring

/-- The derivative of the logarithm of the overestimation factor with respect to the logarithm of the stress current is the logarithm of the ratio of stress to use current, times the quadratic and linear shares of the rate at stress. -/
theorem overestimation_log_derivative_stress_current (x u k wx : ℝ) (hx : 0 < x) (hu : 0 < u) (hk : 0 < k) (ewx : wx = k * x / (1 + k * x)) :
    x * deriv (fun x ↦ log (u + k * u ^ 2) - log (x + k * x ^ 2) + (1 + k * x / (1 + k * x)) * log (x / u)) x = log (x / u) * wx * (1 - wx) := by
  subst ewx
  have hder : HasDerivAt (fun x ↦ log (u + k * u ^ 2) - log (x + k * x ^ 2) + (1 + k * x / (1 + k * x)) * log (x / u)) _ x :=
    ((((hasDerivAt_id' _).fun_add (((hasDerivAt_id' _).fun_pow 2).const_mul k)).log (by positivity)).const_sub (log (u + k * u ^ 2))).fun_add (((((hasDerivAt_id' _).const_mul k).fun_div (((hasDerivAt_id' _).const_mul k).const_add 1) (by positivity)).const_add 1).fun_mul (((hasDerivAt_id' _).div_const u).log (by positivity)))
  rw [hder.deriv]
  field_simp
  ring

/-- At a fixed ratio r of use to stress current, the derivative of the logarithm of the overestimation factor with respect to the quadratic share at stress, taken where this share is one, is −ln r + 1 − 1/r. -/
theorem log_overestimation_slope_at_full_quadratic_share (r : ℝ) (hr : 0 < r) :
    deriv (fun g ↦ (-g) * log r + log (1 - g + g * r)) 1 = (-log r) + 1 - 1 / r := by
  have hder : HasDerivAt (fun g ↦ (-g) * log r + log (1 - g + g * r)) _ 1 :=
    ((hasDerivAt_id' _).fun_neg.mul_const (log r)).fun_add ((((hasDerivAt_id' _).const_sub 1).fun_add ((hasDerivAt_id' _).mul_const r)).log (by positivity))
  rw [hder.deriv]
  field_simp
  ring

end LifetimeExtrapolationForMixedHotCarrier
